import Mathlib

/-!
# Landau–Teller vibrational relaxation: the saddle point and the rate equation

A harmonic oscillator of angular frequency ω undergoes independent binary collisions in a dilute gas at temperature T, with reduced mass μ and an exponential repulsion of range L. For slow classical collisions, first-order perturbation theory makes the thermally averaged 1 → 0 probability proportional to ∫ exp(−φ(z)) dz over z > 0, where φ(z) = z + 2Y^(3/2)/√z. Here z = μv²/(2k_BT), v is the radial approach speed, k_B is Boltzmann's constant, and Y = (π²μω²L²/(2k_BT))^(1/3).

In the rate equation, u is the mean vibrational quantum number, B = ħω/(k_BT), and kd is the 1 → 0 rate per molecule (number density times rate constant). Level j loses a quantum at rate j·kd and, with detailed balance taken as a premise, gains one at rate (j + 1)·kd·exp(−B).
-/

open Real

namespace LandauTellerVibrationalRelaxationTheSaddle

/-- For Y > 0, the term 2Y^(3/2)/√z of the exponent φ has derivative −1 with respect to z at z = Y. -/
theorem slow_collision_exponent_deriv_at_saddle (Y : ℝ) (hY : 0 < Y) :
    deriv (fun z ↦ 2 * (√Y) ^ 3 / √z) Y = -1 := by
  have hder : HasDerivAt (fun z ↦ 2 * (√Y) ^ 3 / √z) _ Y :=
    (hasDerivAt_const _ (2 * (√Y) ^ 3)).fun_div ((hasDerivAt_id' _).sqrt (by positivity)) (by positivity)
  rw [hder.deriv]
  field_simp
  ring

/-- For Y > 0, the exponent φ(z) = z + 2Y^(3/2)/√z takes the value 3Y at z = Y. -/
theorem landau_teller_exponent_value_at_saddle (Y : ℝ) (hY : 0 < Y) :
    Y + 2 * (√Y) ^ 3 / √Y = 3 * Y := by
  field_simp
  rw [Real.sq_sqrt (by positivity)]
  ring

/-- The rate of gain of quanta, kd·exp(−B)·(u + 1), minus the rate of loss, kd·u, equals the relaxation rate kd·(1 − exp(−B)) times the difference between the equilibrium mean quantum number 1/(exp(B) − 1) and u. -/
theorem net_rate_of_quanta_eq_relaxation_form (B u kd : ℝ) (hB : 0 < B) (hu : 0 < u) (hkd : 0 < kd) (hne : exp B - 1 ≠ 0) :
    (-kd) * u + kd * exp (-B) * (u + 1) = kd * (1 - exp (-B)) * (1 / (exp B - 1) - u) := by
  simp only [Real.exp_add, Real.exp_sub, Real.exp_neg]
  field_simp
  ring

end LandauTellerVibrationalRelaxationTheSaddle
